import Mathlib

/-!
# Overpotential, salt concentration and exchange current density in a lithium-ion electrode

In a porous electrode of a lithium-ion cell, the reaction current density j, positive when anodic, is taken to follow j = 2 j₀ sinh(Fη/(2RT)). Here η is the overpotential, F the Faraday constant, R the gas constant and T the temperature. The exchange current density j₀ is taken as proportional to the square root of the salt concentration in the electrolyte. Both derivatives below are taken at fixed j > 0.

The symbol w is the salt concentration divided by its reference value, and s is j/(2j₀) with j₀ taken at w = 1. Then 2 arsinh(s/√w) is the overpotential in units of RT/F. The symbol x is Fη/(2RT), and 1/(2 sinh x) is the ratio j₀/j.
-/

open Real

namespace OverpotentialSaltConcentrationAndExchangeCurrent

/-- At fixed anodic current density, the derivative of the overpotential, in units of RT/F, with respect to the logarithm of the salt concentration is −tanh(Fη/(2RT)) at the reference concentration. -/
theorem deriv_overpotential_wrt_log_salt_concentration (s : ℝ) (hs : 0 < s) :
    1 * deriv (fun w ↦ 2 * arsinh (s / √w)) 1 = -tanh (arsinh s) := by
  have hder : HasDerivAt (fun w ↦ 2 * arsinh (s / √w)) _ 1 :=
    ((hasDerivAt_const _ s).fun_div ((hasDerivAt_id' _).sqrt (by positivity)) (by positivity)).arsinh.const_mul 2
  rw [hder.deriv]
  simp
  ring

/-- At fixed anodic current density, the derivative of ln(j₀/j) with respect to x = Fη/(2RT) is −1/tanh x. -/
theorem deriv_log_exchange_current_wrt_reduced_overpotential (x : ℝ) (hx : 0 < x) :
    deriv (fun x ↦ log (1 / (2 * sinh x))) x = (-1) / tanh x := by
  have hder : HasDerivAt (fun x ↦ log (1 / (2 * sinh x))) _ x :=
    ((hasDerivAt_const _ 1).fun_div ((hasDerivAt_id' _).sinh.const_mul 2) (by positivity)).log (by positivity)
  rw [hder.deriv]
  simp only [Real.sinh_eq, Real.cosh_eq, Real.tanh_eq_sinh_div_cosh]
  field_simp
  ring

end OverpotentialSaltConcentrationAndExchangeCurrent
